import Mathlib

/-!
# Saddle search: the shifted Newton step and a model gradient for the water dimer

In a saddle search with dimensionless energy and coordinates, a Hessian eigenvector (mode) has curvature bs and gradient component gs. Along it, the Newton step is −gs/bs, and the step with shift x is gs/(x − bs).

Acceptor switching in the water dimer is modelled by the assumed surface E = V cos²p + ½K(u + d sin²p)². Here p is the angle in radians turning the hydrogen-bond acceptor about its bisecting axis, and u is the oxygen–oxygen distance measured from its value at the top of the switching path. V is the barrier, K the stretching force constant, and d the shortening of that distance at the minima. With a length scale ℓ, put y = u/ℓ, kk = Kℓ²/V, aa = d/ℓ and rs = y + aa·sin²p, the scaled displacement from the valley floor. Then E/V = cos²p + kk·rs²/2.
-/

open Real

namespace SaddleSearchTheShiftedNewtonStep

/-- Along a mode with positive gradient component gs and nonzero curvature bs, the step with shift x ≠ bs minus the Newton step −gs/bs equals x·gs/(bs·(x − bs)). -/
theorem shifted_step_minus_newton_step (x bs gs : ℝ) (hgs : 0 < gs) (hne : x - bs ≠ 0) (hne1 : bs ≠ 0)
    (hne2 : bs * (x - bs) ≠ 0) :
    gs / (x - bs) + gs / bs = x * gs / (bs * (x - bs)) := by
  field_simp
  ring

/-- For positive kk and aa, the derivative of the scaled model energy with respect to the scaled oxygen–oxygen coordinate y, at fixed angle p, equals kk·rs, where rs = y + aa·sin²p. -/
theorem dimer_model_energy_deriv_scaled_distance (p y kk aa rs : ℝ) (hkk : 0 < kk) (haa : 0 < aa) (ers : rs = y + aa * (sin p) ^ 2) :
    deriv (fun y ↦ (cos p) ^ 2 + kk * (y + aa * (sin p) ^ 2) ^ 2 / 2) y = kk * rs := by
  subst ers
  have hder : HasDerivAt (fun y ↦ (cos p) ^ 2 + kk * (y + aa * (sin p) ^ 2) ^ 2 / 2) _ y :=
    (((((hasDerivAt_id' _).add_const (aa * (sin p) ^ 2)).fun_pow 2).const_mul kk).div_const 2).const_add ((cos p) ^ 2)
  rw [hder.deriv]
  ring

end SaddleSearchTheShiftedNewtonStep
